import Mathlib

/-!
# Built-in field of a periodic polar multiple quantum well

Wurtzite wells and barriers alternate periodically along the polar axis z, without free charge, so the displacement Dz = εF + P is uniform. Wells and barriers have thicknesses Lw, Lb, absolute permittivities ew, eb, zero-field polarisations Pw, Pb and capacitances per area cw, cb; dP = Pb − Pw, den = ew·Lb + eb·Lw, eta = ew·Lb/den. The potential drop per period is Ss·Dz − Qs, with Ss = Lw/ew + Lb/eb, Qs = Pw·Lw/ew + Pb·Lb/eb. When it vanishes, D0 is the displacement, Fw, Fb are the well and barrier fields, and Us is the drop across one well.

In one layer, Fz is the field, u the fixed in-plane strain, uzsol the strain along z at zero normal stress, C13, C33 elastic constants, e31, e33 piezoelectric coefficients, epsu the permittivity at fixed strain, and Psp the spontaneous polarisation.
-/

open Real

namespace BuiltInFieldOfAPeriodic

/-- At the axial strain uzsol = (e33·Fz − 2·C13·u)/C33, the normal stress 2·C13·u + C33·uzsol − e33·Fz is zero. The equation is written with C33 added to both sides. -/
theorem axial_strain_makes_normal_stress_vanish (C13 C33 e33 u Fz uzsol : ℝ) (hC13 : 0 < C13) (hC33 : 0 < C33)
    (euzsol : uzsol = (e33 * Fz - 2 * C13 * u) / C33) :
    2 * C13 * u + C33 * uzsol - e33 * Fz + C33 = C33 := by
  subst euzsol
  field_simp
  ring

/-- With the axial strain uzsol inserted, the displacement of a layer takes the form ε·Fz + P, with ε = epsu + e33²/C33 and P = Psp + 2·(e31 − e33·C13/C33)·u. -/
theorem displacement_of_strained_layer_at_zero_normal_stress (C13 C33 epsu e31 e33 u Fz Psp uzsol : ℝ) (hC13 : 0 < C13) (hC33 : 0 < C33)
    (hepsu : 0 < epsu) (euzsol : uzsol = (e33 * Fz - 2 * C13 * u) / C33) :
    epsu * Fz + Psp + 2 * e31 * u + e33 * uzsol = (epsu + e33 ^ 2 / C33) * Fz + Psp + 2 * (e31 - e33 * C13 / C33) * u := by
  subst euzsol
  ring

/-- The built-in fields Fw = dP·Lb/den and Fb = −dP·Lw/den satisfy Fb = −Fw·Lw/Lb. -/
theorem barrier_field_eq_neg_well_field_times_thickness_ratio (ew eb Lw Lb Pw Pb dP den Fb Fw : ℝ) (hew : 0 < ew) (heb : 0 < eb) (hLw : 0 < Lw)
    (hLb : 0 < Lb) (edP : dP = Pb - Pw) (eden : den = ew * Lb + eb * Lw)
    (eFb : Fb = (-dP) * Lw / den) (eFw : Fw = dP * Lb / den) :
    Fb = (-Fw) * Lw / Lb := by
  subst eFw eFb eden edP
  field_simp

/-- The displacement at zero net voltage, D0 = Qs/Ss, is the mean of the well and barrier polarisations with weights 1 − eta and eta. -/
theorem zero_voltage_displacement_is_weighted_mean_of_polarisations (ew eb Lw Lb Pw Pb Qs Ss D0 den eta : ℝ) (hew : 0 < ew) (heb : 0 < eb) (hLw : 0 < Lw)
    (hLb : 0 < Lb) (eQs : Qs = Pw * Lw / ew + Pb * Lb / eb) (eSs : Ss = Lw / ew + Lb / eb)
    (eD0 : D0 = Qs / Ss) (eden : den = ew * Lb + eb * Lw) (eeta : eta = ew * Lb / den) :
    D0 = (1 - eta) * Pw + eta * Pb := by
  subst eeta eden eD0 eSs eQs
  field_simp
  ring

/-- The weight eta equals the barrier's share Lb/eb of the sum Ss = Lw/ew + Lb/eb. -/
theorem weight_eq_barrier_share_of_inverse_capacitance (ew eb Lw Lb Ss den eta : ℝ) (hew : 0 < ew) (heb : 0 < eb) (hLw : 0 < Lw) (hLb : 0 < Lb)
    (eSs : Ss = Lw / ew + Lb / eb) (eden : den = ew * Lb + eb * Lw)
    (eeta : eta = ew * Lb / den) :
    Lb / eb / Ss = eta := by
  subst eeta eden eSs
  field_simp
  ring

/-- At the displacement D0, the field (D0 − Pw)/ew in the well equals dP·Lb/den. -/
theorem well_field_from_zero_voltage_displacement (ew eb Lw Lb Pw Pb Qs Ss D0 dP den Fw : ℝ) (hew : 0 < ew) (heb : 0 < eb) (hLw : 0 < Lw)
    (hLb : 0 < Lb) (eQs : Qs = Pw * Lw / ew + Pb * Lb / eb) (eSs : Ss = Lw / ew + Lb / eb)
    (eD0 : D0 = Qs / Ss) (edP : dP = Pb - Pw) (eden : den = ew * Lb + eb * Lw)
    (eFw : Fw = dP * Lb / den) :
    (D0 - Pw) / ew = Fw := by
  subst eFw eden edP eD0 eSs eQs
  field_simp
  ring

/-- At the displacement D0, the field (D0 − Pb)/eb in the barrier equals −dP·Lw/den. -/
theorem barrier_field_from_zero_voltage_displacement (ew eb Lw Lb Pw Pb Qs Ss D0 dP den Fb : ℝ) (hew : 0 < ew) (heb : 0 < eb) (hLw : 0 < Lw)
    (hLb : 0 < Lb) (eQs : Qs = Pw * Lw / ew + Pb * Lb / eb) (eSs : Ss = Lw / ew + Lb / eb)
    (eD0 : D0 = Qs / Ss) (edP : dP = Pb - Pw) (eden : den = ew * Lb + eb * Lw)
    (eFb : Fb = (-dP) * Lw / den) :
    (D0 - Pb) / eb = Fb := by
  subst eFb eden edP eD0 eSs eQs
  field_simp
  ring

/-- The derivative with respect to Dz of the field energy per period and unit area, (Lw·(Dz − Pw)²/ew + Lb·(Dz − Pb)²/eb)/2, is the potential drop per period, Ss·Dz − Qs. -/
theorem field_energy_derivative_eq_drop_per_period (ew eb Lw Lb Pw Pb Dz Qs Ss : ℝ) (hew : 0 < ew) (heb : 0 < eb) (hLw : 0 < Lw)
    (hLb : 0 < Lb) (eQs : Qs = Pw * Lw / ew + Pb * Lb / eb) (eSs : Ss = Lw / ew + Lb / eb) :
    deriv (fun Dz ↦ (Lw * (Dz - Pw) ^ 2 / ew + Lb * (Dz - Pb) ^ 2 / eb) / 2) Dz = Ss * Dz - Qs := by
  subst eSs eQs
  have hder : HasDerivAt (fun Dz ↦ (Lw * (Dz - Pw) ^ 2 / ew + Lb * (Dz - Pb) ^ 2 / eb) / 2) _ Dz :=
    ((((((hasDerivAt_id' _).sub_const Pw).fun_pow 2).const_mul Lw).div_const ew).fun_add (((((hasDerivAt_id' _).sub_const Pb).fun_pow 2).const_mul Lb).div_const eb)).div_const 2
  rw [hder.deriv]
  ring

/-- At the displacement D0, the field energy per period and unit area equals dP·Us/2, where Us = dP/(cw + cb). -/
theorem field_energy_at_zero_voltage (ew eb Lw Lb Pw Pb Qs Ss D0 cb cw dP Us : ℝ) (hew : 0 < ew) (heb : 0 < eb) (hLw : 0 < Lw)
    (hLb : 0 < Lb) (eQs : Qs = Pw * Lw / ew + Pb * Lb / eb) (eSs : Ss = Lw / ew + Lb / eb)
    (eD0 : D0 = Qs / Ss) (ecb : cb = eb / Lb) (ecw : cw = ew / Lw) (edP : dP = Pb - Pw)
    (eUs : Us = dP / (cw + cb)) :
    (Lw * (D0 - Pw) ^ 2 / ew + Lb * (D0 - Pb) ^ 2 / eb) / 2 = dP * Us / 2 := by
  subst eUs edP ecw ecb eD0 eSs eQs
  field_simp
  ring

/-- The built-in well field equals eta times dP/ew. -/
theorem well_field_in_terms_of_weight (ew eb Lw Lb Pw Pb dP den Fw eta : ℝ) (hew : 0 < ew) (heb : 0 < eb) (hLw : 0 < Lw)
    (hLb : 0 < Lb) (edP : dP = Pb - Pw) (eden : den = ew * Lb + eb * Lw)
    (eFw : Fw = dP * Lb / den) (eeta : eta = ew * Lb / den) :
    Fw = eta * dP / ew := by
  subst eeta eFw eden edP
  field_simp

/-- The built-in barrier field equals 1 − eta times −dP/eb. -/
theorem barrier_field_in_terms_of_weight (ew eb Lw Lb Pw Pb dP den Fb eta : ℝ) (hew : 0 < ew) (heb : 0 < eb) (hLw : 0 < Lw)
    (hLb : 0 < Lb) (edP : dP = Pb - Pw) (eden : den = ew * Lb + eb * Lw)
    (eFb : Fb = (-dP) * Lw / den) (eeta : eta = ew * Lb / den) :
    Fb = (-(1 - eta)) * dP / eb := by
  subst eeta eFb eden edP
  field_simp
  ring

/-- The sum Ss = Lw/ew + Lb/eb of the inverse capacitances per area of well and barrier equals den/(ew·eb). -/
theorem inverse_capacitance_of_period_eq_den_over_permittivity_product (ew eb Lw Lb Ss den : ℝ) (hew : 0 < ew) (heb : 0 < eb) (hLw : 0 < Lw) (hLb : 0 < Lb)
    (eSs : Ss = Lw / ew + Lb / eb) (eden : den = ew * Lb + eb * Lw) :
    Ss = den / (ew * eb) := by
  subst eden eSs
  field_simp
  ring

end BuiltInFieldOfAPeriodic
